import Mathlib

/-!
# Electron Flow Through the Isothermal Sound Speed

Electrons with constant effective mass and uniform temperature flow steadily in the +x direction, without generation or recombination. Their isothermal sound speed is cs, and their particle flux J, density times mean velocity, is constant. For an exponential velocity profile cs·exp(k·x) with growth constant k, vx and nx are the velocity and the density at position x.

A driving acceleration from the electric field acts against momentum relaxation with the constant time tau. At the sonic point, where the velocity equals cs, g is the derivative of the driving acceleration with respect to x, taken as positive. The symbols s1 and s2 are the two possible values of the derivative of the velocity with respect to x at that point, s1 with the plus sign before the square root and s2 with the minus sign.
-/

open Real

namespace ElectronFlowThroughTheIsothermalSound

/-- For the velocity profile v = cs·exp(k·x) at constant particle flux, the x-derivative of n·v² + cs²·n, divided by the density n, equals (v − cs²/v)·dv/dx. -/
theorem momentum_flux_gradient_per_density_for_exponential_velocity (x k cs J vx nx : ℝ) (hx : 0 < x) (hk : 0 < k) (hcs : 0 < cs) (hJ : 0 < J)
    (evx : vx = cs * exp (k * x)) (enx : nx = J / vx) :
    deriv (fun x ↦ J / (cs * exp (k * x)) * (cs * exp (k * x)) ^ 2 + cs ^ 2 * (J / (cs * exp (k * x)))) x / nx = (vx - cs ^ 2 / vx) * deriv (fun x ↦ cs * exp (k * x)) x := by
  subst enx evx
  have hder1 : HasDerivAt (fun x ↦ J / (cs * exp (k * x)) * (cs * exp (k * x)) ^ 2 + cs ^ 2 * (J / (cs * exp (k * x)))) _ x :=
    (((hasDerivAt_const _ J).fun_div (((hasDerivAt_id' _).const_mul k).exp.const_mul cs) (by positivity)).fun_mul ((((hasDerivAt_id' _).const_mul k).exp.const_mul cs).fun_pow 2)).fun_add (((hasDerivAt_const _ J).fun_div (((hasDerivAt_id' _).const_mul k).exp.const_mul cs) (by positivity)).const_mul (cs ^ 2))
  have hder2 : HasDerivAt (fun x ↦ cs * exp (k * x)) _ x :=
    ((hasDerivAt_id' _).const_mul k).exp.const_mul cs
  rw [hder1.deriv, hder2.deriv]
  field_simp
  ring

/-- The two possible velocity slopes at the sonic point add up to −1/(2·tau). -/
theorem sum_of_velocity_slopes_at_sonic_point (tau g s1 s2 : ℝ) (htau : 0 < tau) (hg : 0 < g)
    (es1 : s1 = ((-1) / tau + √(1 / tau ^ 2 + 8 * g)) / 4)
    (es2 : s2 = ((-1) / tau - √(1 / tau ^ 2 + 8 * g)) / 4) :
    s1 + s2 = (-1) / (2 * tau) := by
  subst es2 es1
  ring

end ElectronFlowThroughTheIsothermalSound
